import Mathlib

/-!
# Charge-exchange straggling of an ion with two charge states

An ion crosses a uniform target (N atoms per volume), switching as a Markov process from charge state 0 to 1 (electron loss, cross section σl) and back (capture, σc). Cross sections are energy independent, the states' stopping cross sections differ by ΔS, and collisional fluctuations are omitted. With σ = σl+σc, u and t are depth and thickness in units of 1/(Nσ), r = σl/σc, and f = r/(1+r) is the equilibrium fraction of state 1. That state's probability is p at entry and P at depth u. With d = p−f, the energy-loss variance in units of (ΔS/σ)² is taken as

V = 2f(1−f)(t−1+exp(−t)) + 2d(1−2f)[1−(1+t)exp(−t)] − d²(1−exp(−t))²,

with thick-target asymptote 2f(1−f)(t−t₀). Veq is V at p = f, and gt = 1−(1−exp(−t))/t. Finally, gr = r/(1+r)³ is the thick-target variance per unit length in units of 2NΔS²/σc.
-/

open Real

namespace ChargeExchangeStragglingOfAnIon

/-- The probability P = f + (p − f)exp(−u) of charge state 1 satisfies the rate equation dP/du = f(1 − P) − (1 − f)P, gain by electron loss minus depletion by capture. -/
theorem state_probability_solves_rate_equation (u f p P : ℝ) (hu : 0 < u) (hf : 0 < f) (hp : 0 < p) (eP : P = f + (p - f) * exp (-u)) :
    deriv (fun u ↦ f + (p - f) * exp (-u)) u = f * (1 - P) - (1 - f) * P := by
  subst eP
  have hder : HasDerivAt (fun u ↦ f + (p - f) * exp (-u)) _ u :=
    ((hasDerivAt_id' _).fun_neg.exp.const_mul (p - f)).const_add f
  rw [hder.deriv]
  ring

/-- For a beam that enters with equilibrium charge fractions, the variance Veq divided by the thick-target term 2f(1 − f)t equals gt = 1 − (1 − exp(−t))/t. -/
theorem equilibrated_variance_over_thick_target_term (t f Veq gt : ℝ) (ht : 0 < t) (hf : 0 < f) (hne : 2 * f * (1 - f) * t ≠ 0)
    (eVeq : Veq = 2 * f * (1 - f) * (t - 1 + exp (-t)) + 2 * (f - f) * (1 - 2 * f) * (1 - (1 + t) * exp (-t)) - (f - f) ^ 2 * (1 - exp (-t)) ^ 2)
    (egt : gt = 1 - (1 - exp (-t)) / t) :
    Veq / (2 * f * (1 - f) * t) = gt := by
  subst egt eVeq
  grind

/-- For a beam that enters purely in state 0 (p = 0), the shift of origin t₀ = 1 − [2d(1 − 2f) − d²]/[2f(1 − f)] of the thick-target asymptote equals 2 − r/2. -/
theorem origin_shift_for_entry_in_state_zero (r : ℝ) (hr : 0 < r) (hne : 2 * (r / (1 + r)) * (1 - r / (1 + r)) ≠ 0) :
    1 - (2 * (0 - r / (1 + r)) * (1 - 2 * (r / (1 + r))) - (0 - r / (1 + r)) ^ 2) / (2 * (r / (1 + r)) * (1 - r / (1 + r))) = 2 - r / 2 := by
  field_simp
  ring

/-- For a beam that enters purely in state 1 (p = 1), the shift of origin t₀ = 1 − [2d(1 − 2f) − d²]/[2f(1 − f)] of the thick-target asymptote equals 2 − 1/(2r). -/
theorem origin_shift_for_entry_in_state_one (r : ℝ) (hr : 0 < r) (hne : 2 * (r / (1 + r)) * (1 - r / (1 + r)) ≠ 0) :
    1 - (2 * (1 - r / (1 + r)) * (1 - 2 * (r / (1 + r))) - (1 - r / (1 + r)) ^ 2) / (2 * (r / (1 + r)) * (1 - r / (1 + r))) = 2 - 1 / (2 * r) := by
  field_simp
  ring

/-- The product of the two equilibrium fractions, r/(1 + r) and 1 − r/(1 + r), divided by 1 + r = σ/σc, equals the factor gr = r/(1 + r)³ of the thick-target variance rate. -/
theorem variance_rate_factor_in_loss_to_capture_ratio (r gr : ℝ) (hr : 0 < r) (egr : gr = r / (1 + r) ^ 3) :
    r / (1 + r) * (1 - r / (1 + r)) / (1 + r) = gr := by
  subst egr
  field_simp
  ring

end ChargeExchangeStragglingOfAnIon
